import Mathlib

/-!
# Surface stresses in Stokes flow and the Knudsen slope of the thermophoretic force

A reciprocal-theorem derivation of the thermophoretic force on a sphere uses Stokes' flow around a no-slip sphere of radius b, moving at unit velocity through a fluid of viscosity m at rest far away. Here r is the distance from the centre and th the polar angle from the direction of motion. The velocity and pressure fields are taken as given.

The force itself acts on a fixed sphere in a gas with a temperature gradient. By the Epstein–Brock formula, taken as given, it is proportional to (k + q·n)/((1 + 3w·n)(1 + 2(k + q·n))). Here n is the Knudsen number (mean free path over sphere radius) and k the thermal conductivity of the gas divided by that of the sphere. The temperature-jump coefficient q and the viscous-slip coefficient w multiply the mean free path in the boundary conditions.
-/

open Real

namespace SurfaceStressesInStokesFlowAnd

/-- For the given Stokes flow, the normal stress at the sphere's surface, minus the pressure plus 2m times the radial derivative of the radial velocity, is −3m·cos(th)/(2b). -/
theorem normal_stress_on_translating_sphere (th b m : ℝ) (hth : 0 < th) (hb : 0 < b) (hm : 0 < m) :
    (-(3 * m * b * cos th / (2 * b ^ 2))) + 2 * m * deriv (fun r ↦ (3 * b / (2 * r) - b ^ 3 / (2 * r ^ 3)) * cos th) b = (-3) * m * cos th / (2 * b) := by
  have hder : HasDerivAt (fun r ↦ (3 * b / (2 * r) - b ^ 3 / (2 * r ^ 3)) * cos th) _ b :=
    (((hasDerivAt_const _ (3 * b)).fun_div ((hasDerivAt_id' _).const_mul 2) (by positivity)).fun_sub ((hasDerivAt_const _ (b ^ 3)).fun_div (((hasDerivAt_id' _).fun_pow 3).const_mul 2) (by positivity))).mul_const (cos th)
  rw [hder.deriv]
  field_simp
  ring

/-- For the given Stokes flow, the shear stress at the sphere's surface is 3m·sin(th)/(2b). -/
theorem shear_stress_on_translating_sphere (th b m : ℝ) (hth : 0 < th) (hb : 0 < b) (hm : 0 < m) :
    m * (b * deriv (fun r ↦ (-(3 * b / (4 * r) + b ^ 3 / (4 * r ^ 3))) * sin th / r) b + deriv (fun th ↦ (3 * b / (2 * b) - b ^ 3 / (2 * b ^ 3)) * cos th) th / b) = 3 * m * sin th / (2 * b) := by
  have hder1 : HasDerivAt (fun r ↦ (-(3 * b / (4 * r) + b ^ 3 / (4 * r ^ 3))) * sin th / r) _ b :=
    ((((hasDerivAt_const _ (3 * b)).fun_div ((hasDerivAt_id' _).const_mul 4) (by positivity)).fun_add ((hasDerivAt_const _ (b ^ 3)).fun_div (((hasDerivAt_id' _).fun_pow 3).const_mul 4) (by positivity))).fun_neg.mul_const (sin th)).fun_div (hasDerivAt_id' _) (by positivity)
  have hder2 : HasDerivAt (fun th ↦ (3 * b / (2 * b) - b ^ 3 / (2 * b ^ 3)) * cos th) _ th :=
    (hasDerivAt_id' _).cos.const_mul (3 * b / (2 * b) - b ^ 3 / (2 * b ^ 3))
  rw [hder1.deriv, hder2.deriv]
  field_simp
  ring

/-- The derivative of the force's Knudsen-dependent factor with respect to n at n = 0, divided by the factor's value k/(1 + 2k) there, is q/(k(1 + 2k)) − 3w. -/
theorem relative_knudsen_slope_of_thermophoretic_factor (k q w : ℝ) (hk : 0 < k) (hq : 0 < q) (hw : 0 < w)
    (hne : (1 + 3 * w * 0) * (1 + 2 * (k + q * 0)) ≠ 0) :
    deriv (fun n ↦ (k + q * n) / ((1 + 3 * w * n) * (1 + 2 * (k + q * n)))) 0 * (1 + 2 * k) / k = q / (k * (1 + 2 * k)) - 3 * w := by
  have hder : HasDerivAt (fun n ↦ (k + q * n) / ((1 + 3 * w * n) * (1 + 2 * (k + q * n)))) _ 0 :=
    (((hasDerivAt_id' _).const_mul q).const_add k).fun_div ((((hasDerivAt_id' _).const_mul (3 * w)).const_add 1).fun_mul (((((hasDerivAt_id' _).const_mul q).const_add k).const_mul 2).const_add 1)) (by positivity)
  rw [hder.deriv]
  field_simp
  ring

end SurfaceStressesInStokesFlowAnd
